import Mathlib

/-!
# Sums of spin interchanges in the Dirac–Van Vleck vector model

Electrons occupy different fixed orthonormal orbitals, one each; spins are in units of ħ. By Dirac's identity, interchanging two spins is the operator P_ij = ½ + 2ŝ_i·ŝ_j. In the first theorem, n is the number of electrons and S their total spin; the sum of P_ij over all pairs has the eigenvalue n(n−1)/4 + S(S+1) − 3n/4.

In the other two, n and S are the electron number and spin of a parent, to which one electron, labelled 0, is added, giving total spin S′ = S ± ½. If this electron has the same exchange integral K with every parent orbital, its exchange energy is −KQ. Here Q = Σ_i P_0i is the sum of interchanges among all n+1 spins minus the sum within the parent. The theorems verify the algebra for these eigenvalues, with n and S positive real numbers.
-/

open Real

namespace SumsOfSpinInterchangesInThe

/-- For n spins ½ with total spin S, the eigenvalue n(n−1)/4 + S(S+1) − 3n/4 of the sum of all pair interchanges equals S(S+1) + n(n−4)/4. -/
theorem sum_of_spin_interchanges_eigenvalue (S n : ℝ) (hS : 0 < S) (hn : 0 < n) :
    n * (n - 1) / 4 + S * (S + 1) - 3 * n / 4 = S * (S + 1) + n * (n - 4) / 4 := by
  ring

/-- The interchange sum for n+1 spins with total spin S + ½, minus that for the n parent spins with spin S, equals n/2 + S. This is the eigenvalue of Q on the level of higher spin. -/
theorem added_electron_interchange_sum_high_spin (S n : ℝ) (hS : 0 < S) (hn : 0 < n) :
    (S + 1 / 2) * (S + 3 / 2) + (n + 1) * (n - 3) / 4 - (S * (S + 1) + n * (n - 4) / 4) = n / 2 + S := by
  ring

/-- The interchange sum for n+1 spins with total spin S − ½, minus that for the n parent spins with spin S, equals n/2 − S − 1. For S ≥ ½ this is the eigenvalue of Q on the level of lower spin. -/
theorem added_electron_interchange_sum_low_spin (S n : ℝ) (hS : 0 < S) (hn : 0 < n) :
    (S - 1 / 2) * (S + 1 / 2) + (n + 1) * (n - 3) / 4 - (S * (S + 1) + n * (n - 4) / 4) = n / 2 - S - 1 := by
  ring

end SumsOfSpinInterchangesInThe
